import Mathlib

/-!
# Net gas load through two seals with a pumped interspace at nonzero chamber pressure

Two seals in series separate nitrogen at pressure p from a chamber at pressure pch. The outer seal has leak conductance g1 and the inner seal g2. A pump of speed w removes from the interspace the throughput w times the interspace pressure. All five quantities are positive. The gas is ideal and at one temperature, outgassing is zero, and each seal passes a net throughput equal to its constant conductance times the pressure difference.

Two expressions are taken as given. The steady gas balance gives the interspace pressure (g1·p + g2·pch)/(w + g1 + g2). Alternatively, for independent molecules and a well-mixed interspace, the throughputs g1·p and g2·pch enter through the two seals, and the fraction g2/(w + g1 + g2) of them leaves into the chamber. The theorems algebraically reduce the two resulting net chamber loads to the same form.
-/

open Real

namespace NetGasLoadThroughTwoSeals

/-- The net throughput of the inner seal, g2 times the difference between the steady interspace pressure (g1·p + g2·pch)/(w + g1 + g2) and the chamber pressure pch, equals g2·(g1·p − (w + g1)·pch)/(w + g1 + g2). -/
theorem net_load_from_interspace_pressure (g1 g2 w p pch : ℝ) (hg1 : 0 < g1) (hg2 : 0 < g2) (hw : 0 < w) (hp : 0 < p)
    (hpch : 0 < pch) :
    g2 * ((g1 * p + g2 * pch) / (w + g1 + g2) - pch) = g2 * (g1 * p - (w + g1) * pch) / (w + g1 + g2) := by
  field_simp
  ring

/-- The fraction g2/(w + g1 + g2) of the throughput g1·p + g2·pch entering the interspace, minus the throughput g2·pch that the chamber sends into the interspace, equals the same net load g2·(g1·p − (w + g1)·pch)/(w + g1 + g2). -/
theorem net_load_from_molecular_fates (g1 g2 w p pch : ℝ) (hg1 : 0 < g1) (hg2 : 0 < g2) (hw : 0 < w) (hp : 0 < p)
    (hpch : 0 < pch) :
    g2 * (g1 * p + g2 * pch) / (w + g1 + g2) - g2 * pch = g2 * (g1 * p - (w + g1) * pch) / (w + g1 + g2) := by
  field_simp
  ring

end NetGasLoadThroughTwoSeals
